import Mathlib

/-!
# Closed forms of Rayleigh sums over Bessel zeros and their recursion

Let j₁, j₂, … be the positive zeros of the Bessel function J_ν of the first kind. The Rayleigh sums are σₘ = Σₛ jₛ^(−2m). Expanding J_(ν+1)/J_ν in powers of its argument and using the Bessel recurrences gives σ₁ = 1/[4(ν+1)] and, for m ≥ 2, the recursion σₘ = (σ₁σₘ₋₁ + σ₂σₘ₋₂ + … + σₘ₋₁σ₁)/(ν+m).

In the theorems, nu is the real order ν, assumed positive, and s1, s2, s3, s4 are real numbers standing for σ₁, σ₂, σ₃, σ₄. Their closed forms, rational functions of ν, enter as hypotheses. The theorems verify the algebra that these expressions satisfy the recursion at m = 2 and m = 4.
-/

open Real

namespace ClosedFormsOfRayleighSumsOver

/-- For ν > 0, the closed forms σ₁ = 1/[4(ν+1)] and σ₂ = 1/[16(ν+1)²(ν+2)] satisfy σ₁²/(ν+2) = σ₂. -/
theorem second_rayleigh_sum_closed_form_satisfies_recursion (nu s1 s2 : ℝ) (hnu : 0 < nu) (es1 : s1 = 1 / (4 * (nu + 1)))
    (es2 : s2 = 1 / (16 * (nu + 1) ^ 2 * (nu + 2))) :
    s1 ^ 2 / (nu + 2) = s2 := by
  subst es2 es1
  field_simp
  ring

/-- For ν > 0, with σ₁ = 1/[4(ν+1)], σ₂ = 1/[16(ν+1)²(ν+2)] and σ₃ = 1/[32(ν+1)³(ν+2)(ν+3)], the recursion's expression (2σ₁σ₃ + σ₂²)/(ν+4) equals the closed form σ₄ = (5ν+11)/[256(ν+1)⁴(ν+2)²(ν+3)(ν+4)]. -/
theorem fourth_rayleigh_sum_closed_form_satisfies_recursion (nu s1 s2 s3 s4 : ℝ) (hnu : 0 < nu) (es1 : s1 = 1 / (4 * (nu + 1)))
    (es2 : s2 = 1 / (16 * (nu + 1) ^ 2 * (nu + 2)))
    (es3 : s3 = 1 / (32 * (nu + 1) ^ 3 * (nu + 2) * (nu + 3)))
    (es4 : s4 = (5 * nu + 11) / (256 * (nu + 1) ^ 4 * (nu + 2) ^ 2 * (nu + 3) * (nu + 4))) :
    (2 * s1 * s3 + s2 ^ 2) / (nu + 4) = s4 := by
  subst es4 es3 es2 es1
  field_simp
  ring

end ClosedFormsOfRayleighSumsOver
